import Mathlib

/-!
# Dispersion correction of the atomic scattering factor: oscillator strengths and a model K edge

Nonrelativistic electrons bound in an atom scatter light of angular frequency w, treated in the dipole approximation. The electron mass is ms, and hb is ħ. An excited state has excitation energy hb·wn. Xn is the modulus of its matrix element with the ground state for one Cartesian component of the summed electron positions, so ms·wn·Xn is that of the total momentum. Its oscillator strength is g = 2·ms·wn·Xn²/hb.

For a model K shell of total strength g_K, assume the oscillator strength density 2g_K·ω_K²/ω′³ at frequencies ω′ above the edge ω_K, and zero below. With v = (ω′/ω_K)² and y = (w/ω_K)², the Kramers–Kronig relation gives the real dispersion correction f′ as g_K times the principal-value integral of 1/(v(y − v)) over v from 1 to ∞. In Lean, log is the natural logarithm of the absolute value.
-/

open Real

namespace DispersionCorrectionOfTheAtomicScattering

/-- Away from resonance, the two second-order paths through an excited state (absorption then emission, and emission then absorption) together contribute g·wn²/(w² − wn²) to the scattering factor, where g = 2·ms·wn·Xn²/hb is the oscillator strength. -/
theorem second_order_term_eq_oscillator_strength_form (w wn ms Xn hb : ℝ) (hw : 0 < w) (hwn : 0 < wn) (hms : 0 < ms) (hXn : 0 < Xn)
    (hhb : 0 < hb) (hne : hb * (w - wn) ≠ 0) (hne1 : w ^ 2 - wn ^ 2 ≠ 0) :
    (ms * wn * Xn) ^ 2 / ms * (1 / (hb * (w - wn)) - 1 / (hb * (w + wn))) = 2 * ms * wn * Xn ^ 2 / hb * wn ^ 2 / (w ^ 2 - wn ^ 2) := by
  grind

/-- For positive v and y with v ≠ y, the derivative of ln(v/|y − v|)/y with respect to v is 1/(v(y − v)), the Kramers–Kronig integrand of the model K edge. -/
theorem k_edge_kramers_kronig_integrand_antiderivative (v y : ℝ) (hv : 0 < v) (hy : 0 < y) (hne : y - v ≠ 0) (hne1 : v * (y - v) ≠ 0) :
    deriv (fun v ↦ log (v / (y - v)) / y) v = 1 / (v * (y - v)) := by
  have hder : HasDerivAt (fun v ↦ log (v / (y - v)) / y) _ v :=
    (((hasDerivAt_id' _).fun_div ((hasDerivAt_id' _).const_sub y) hne).log (by positivity)).div_const y
  rw [hder.deriv]
  field_simp
  ring

end DispersionCorrectionOfTheAtomicScattering
